import Mathlib

/-!
# Facet width at the bottom of a V-groove: capillarity, angle and temperature

A crystal grows in a V-groove with a flat bottom facet of width l between two flat sidewalls, each inclined to it at the angle th. The surface energies per area are gb on the bottom and gs on the sidewalls, and hh is the height by which the bottom is raised. Energies and cross-sections are counted per unit length of groove.

Capillarity drives surface diffusion that adds K/l³ to the growth rate of the bottom. The vertical rise rate of the sidewalls exceeds the vapour growth rate of the bottom by R. The stationary width is therefore (K/R)^(1/3). For the temperature dependence, z is the absolute temperature and y is the activation energy of adatom diffusivity times density, divided by the Boltzmann constant. K is proportional to exp(−y/z)/z, and R is held fixed.
-/

open Real

namespace FacetWidthAtTheBottomOf

/-- At the start of the rise, the change in surface energy per added cross-section of crystal is −2(gs − gb cos th)/(l sin th). -/
theorem surface_energy_change_per_added_cross_section (l gs gb th : ℝ) (hl : 0 < l) (hgs : 0 < gs) (hgb : 0 < gb) (hth : 0 < th)
    (hne : deriv (fun hh ↦ l * hh + hh ^ 2 * cos th / sin th) 0 ≠ 0) (hne1 : sin th ≠ 0)
    (hne2 : l * sin th ≠ 0) :
    deriv (fun hh ↦ gb * (l + 2 * hh * cos th / sin th) - 2 * gs * hh / sin th) 0 / deriv (fun hh ↦ l * hh + hh ^ 2 * cos th / sin th) 0 = (-2) * (gs - gb * cos th) / (l * sin th) := by
  have hder1 : HasDerivAt (fun hh ↦ gb * (l + 2 * hh * cos th / sin th) - 2 * gs * hh / sin th) _ 0 :=
    ((((((hasDerivAt_id' _).const_mul 2).mul_const (cos th)).div_const (sin th)).const_add l).const_mul gb).fun_sub (((hasDerivAt_id' _).const_mul (2 * gs)).div_const (sin th))
  have hder2 : HasDerivAt (fun hh ↦ l * hh + hh ^ 2 * cos th / sin th) _ 0 :=
    ((hasDerivAt_id' _).const_mul l).fun_add ((((hasDerivAt_id' _).fun_pow 2).mul_const (cos th)).div_const (sin th))
  rw [hder1.deriv, hder2.deriv]
  ring

/-- For equal surface energies and equal vapour growth rates along the facet normals, the angular factor of K divided by that of R is the cotangent of the sidewall angle. -/
theorem capillary_to_rate_angular_factor_ratio_eq_cot (th : ℝ) (hth : 0 < th) (hne : 1 / cos th - 1 ≠ 0) (hne1 : sin th ≠ 0)
    (hne2 : cos th ≠ 0) :
    (1 - cos th) / sin th / (1 / cos th - 1) = cos th / sin th := by
  grind

/-- The logarithm of the stationary width, up to a constant, has the temperature derivative (y/z − 1)/(3z). -/
theorem temperature_derivative_of_log_stationary_width (y z : ℝ) (hy : 0 < y) (hz : 0 < z) :
    deriv (fun z ↦ ((-y) / z - log z) / 3) z = (y / z - 1) / (3 * z) := by
  have hder : HasDerivAt (fun z ↦ ((-y) / z - log z) / 3) _ z :=
    (((hasDerivAt_const _ (-y)).fun_div (hasDerivAt_id' _) (by positivity)).fun_sub ((hasDerivAt_id' _).log (by positivity))).div_const 3
  rw [hder.deriv]
  ring

end FacetWidthAtTheBottomOf
